import Mathlib

/-!
# BCS pairing at a logarithmic van Hove singularity: steps toward Tc, the isotope exponent and the square-lattice density of states

Electrons pair in BCS theory with the Fermi level at a van Hove singularity. The density of states is N₀ ln(Ds/|ξ|), and a constant attraction V acts at energies |ξ| < Ec. The coupling is lams = V·N₀. The cutoff is Ec = ws/√Ms, with ion mass Ms and mass-independent ws, Ds, lams. Replacing the gap equation's tanh by a step at kBT gives the transition temperature T₀: kBT₀ = Ds·exp(−L₀), where L₀ = √(2/lams + ℓ²) and ℓ = ln(Ds/Ec). In the first theorem x is the energy ξ.

The model band is a square lattice with hopping −ts between nearest and +t′ between diagonal neighbours; rs = 2t′/ts. There x and y are the wave numbers kx, ky in inverse lattice constants, u = cos kx, and es = ξ/(2·ts), with ξ measured from the saddle energy −4t′.
-/

open Real

namespace BcsPairingAtALogarithmicVan

/-- For positive energy x and positive Ds, the derivative of −½ ln²(Ds/x) with respect to x is ln(Ds/x)/x, the integrand of the condition for the transition temperature in the step approximation. -/
theorem pairing_integrand_antiderivative (x Ds : ℝ) (hx : 0 < x) (hDs : 0 < Ds) :
    deriv (fun x ↦ (-(log (Ds / x)) ^ 2) / 2) x = log (Ds / x) / x := by
  have hder : HasDerivAt (fun x ↦ (-(log (Ds / x)) ^ 2) / 2) _ x :=
    ((((hasDerivAt_const _ Ds).fun_div (hasDerivAt_id' _) (by positivity)).log (by positivity)).fun_pow 2).fun_neg.div_const 2
  rw [hder.deriv]
  field_simp
  ring

/-- With the cutoff Ec = ws/√Ms, the quantity Ms·dL₀/dMs, which is the isotope exponent of T₀, equals ℓ/(2L₀). -/
theorem isotope_exponent_in_step_approximation (Ds ws lams Ms : ℝ) (hDs : 0 < Ds) (hws : 0 < ws) (hlams : 0 < lams) (hMs : 0 < Ms)
    (hne : 2 * √(2 / lams + (log (Ds * √Ms / ws)) ^ 2) ≠ 0) :
    Ms * deriv (fun Ms ↦ √(2 / lams + (log (Ds * √Ms / ws)) ^ 2)) Ms = log (Ds * √Ms / ws) / (2 * √(2 / lams + (log (Ds * √Ms / ws)) ^ 2)) := by
  have hder : HasDerivAt (fun Ms ↦ √(2 / lams + (log (Ds * √Ms / ws)) ^ 2)) _ Ms :=
    (((((((hasDerivAt_id' _).sqrt (by positivity)).const_mul Ds).div_const ws).log (by positivity)).fun_pow 2).const_add (2 / lams)).sqrt (by positivity)
  rw [hder.deriv]
  field_simp
  rw [Real.sq_sqrt (by positivity)]
  ring

/-- The band energy measured from the saddle, −2·ts·(cos x + cos y) + 4t′ cos x cos y + 4t′ with 4t′ = 2·rs·ts, equals 2·ts·[rs − cos x − (1 − rs·cos x) cos y]. It is stated for positive x, y, ts and rs. -/
theorem band_energy_from_saddle_factored (x y ts rs : ℝ) (hx : 0 < x) (hy : 0 < y) (hts : 0 < ts) (hrs : 0 < rs) :
    (-2) * ts * (cos x + cos y) + 2 * rs * ts * cos x * cos y + 2 * rs * ts = 2 * ts * (rs - cos x - (1 - rs * cos x) * cos y) := by
  ring

/-- With cos ky = (rs − u)/(1 − rs·u), its value on the Fermi line at the saddle energy, the half-angle ratio (1 − cos ky)/(1 + cos ky) equals (1 − rs)(1 + u)/[(1 + rs)(1 − u)]. It is stated for positive rs and u and nonzero denominators. -/
theorem fermi_line_half_angle_ratio (rs u : ℝ) (hrs : 0 < rs) (hu : 0 < u) (hne : 1 + (rs - u) / (1 - rs * u) ≠ 0)
    (hne1 : 1 - rs * u ≠ 0) (hne2 : (1 + rs) * (1 - u) ≠ 0) :
    (1 - (rs - u) / (1 - rs * u)) / (1 + (rs - u) / (1 - rs * u)) = (1 - rs) * (1 + u) / ((1 + rs) * (1 - u)) := by
  grind

/-- The expression (1 − rs·u)² − (rs − u − es)², the square of the slope ∂ξ/∂ky in units of 2·ts on a contour of constant energy, factors as (1 − rs²)(1 + u + p)(1 − u − q), where p = es/(1 − rs) and q = es/(1 + rs). It is stated for positive es, rs and u with rs ≠ 1. -/
theorem energy_contour_squared_slope_factorization (es rs u : ℝ) (hes : 0 < es) (hrs : 0 < rs) (hu : 0 < u) (hne : 1 - rs ≠ 0) :
    (1 - rs * u) ^ 2 - (rs - u - es) ^ 2 = (1 - rs ^ 2) * (1 + u + es / (1 - rs)) * (1 - u - es / (1 + rs)) := by
  field_simp
  ring

/-- With p = es/(1 − rs) and q = es/(1 + rs), the quantity 2(2 + p − q), the product of root differences in the elliptic integral for the density of states, equals 4(1 − rs² + rs·es)/(1 − rs²). It is stated for positive es and rs with rs ≠ 1. -/
theorem elliptic_integral_root_product_simplified (es rs : ℝ) (hes : 0 < es) (hrs : 0 < rs) (hne : 1 - rs ≠ 0) (hne1 : 1 - rs ^ 2 ≠ 0) :
    2 * (2 + es / (1 - rs) - es / (1 + rs)) = 4 * (1 - rs ^ 2 + rs * es) / (1 - rs ^ 2) := by
  field_simp
  ring

end BcsPairingAtALogarithmicVan
